import Mathlib

/-!
# Boiling-cooled die: linearized flux and film condition at the base

A rectangular die of thickness Ls and constant thermal conductivity ks is insulated at its top and sides and cooled by boiling at its base. The depth z runs from the top face, z = 0, to the base, z = Ls. The boiling heat flux is Cs·t³, where t is the superheat of the base above the saturation temperature, and t0 is the superheat about which this law is linearized. The error of an approximate steady temperature field equals the temperature rise produced by a fictitious heat source. At the base this rise obeys the film condition: −ks times its z-derivative equals the film coefficient hs times the rise. Two sources per volume are considered: a uniform one of strength rs, and one of the form rs·cos(q·x), with x the coordinate along one side and q the wavenumber.
-/

open Real

namespace BoilingCooledDieLinearizedFluxAnd

/-- The tangent to the cubic boiling flux curve at the superheat t0 equals a film law with coefficient 3·Cs·t0² and a reference superheat of two thirds of t0. -/
theorem boiling_flux_tangent_line (t t0 Cs : ℝ) (ht : 0 < t) (ht0 : 0 < t0) (hCs : 0 < Cs) :
    Cs * t0 ^ 3 + deriv (fun t ↦ Cs * t ^ 3) t0 * (t - t0) = 3 * Cs * t0 ^ 2 * (t - 2 * t0 / 3) := by
  have hder : HasDerivAt (fun t ↦ Cs * t ^ 3) _ t0 :=
    ((hasDerivAt_id' _).fun_pow 3).const_mul Cs
  rw [hder.deriv]
  ring

/-- The temperature-rise profile rs·((Ls² − z²)/(2·ks) + Ls/hs) for the uniform source satisfies the film condition at the base. -/
theorem uniform_source_profile_satisfies_film_condition (Ls ks hs rs : ℝ) (hLs : 0 < Ls) (hks : 0 < ks) (hhs : 0 < hs) (hrs : 0 < rs) :
    (-ks) * deriv (fun z ↦ rs * ((Ls ^ 2 - z ^ 2) / (2 * ks) + Ls / hs)) Ls = hs * (rs * ((Ls ^ 2 - Ls ^ 2) / (2 * ks) + Ls / hs)) := by
  have hder : HasDerivAt (fun z ↦ rs * ((Ls ^ 2 - z ^ 2) / (2 * ks) + Ls / hs)) _ Ls :=
    (((((hasDerivAt_id' _).fun_pow 2).const_sub (Ls ^ 2)).div_const (2 * ks)).add_const (Ls / hs)).const_mul rs
  rw [hder.deriv]
  field_simp
  ring

/-- For the source that varies as cos(q·x), the depth-dependent amplitude of the temperature rise, written with hyperbolic functions, satisfies the film condition at the base. -/
theorem cosine_source_amplitude_satisfies_film_condition (Ls ks hs rs q : ℝ) (hLs : 0 < Ls) (hks : 0 < ks) (hhs : 0 < hs) (hrs : 0 < rs)
    (hq : 0 < q) :
    (-ks) * deriv (fun z ↦ rs / (ks * q ^ 2) * (1 - hs * cosh (q * z) / (hs * cosh (q * Ls) + ks * q * sinh (q * Ls)))) Ls = hs * (rs / (ks * q ^ 2) * (1 - hs * cosh (q * Ls) / (hs * cosh (q * Ls) + ks * q * sinh (q * Ls)))) := by
  have hder : HasDerivAt (fun z ↦ rs / (ks * q ^ 2) * (1 - hs * cosh (q * z) / (hs * cosh (q * Ls) + ks * q * sinh (q * Ls)))) _ Ls :=
    (((((hasDerivAt_id' _).const_mul q).cosh.const_mul hs).div_const (hs * cosh (q * Ls) + ks * q * sinh (q * Ls))).const_sub 1).const_mul (rs / (ks * q ^ 2))
  rw [hder.deriv]
  field_simp
  ring

end BoilingCooledDieLinearizedFluxAnd
